import Mathlib

/-!
# Ammonium fluorosilicate vapour: pressure slope and excess HF

Solid (NH₄)₂SiF₆ is in equilibrium with its vapour: (NH₄)₂SiF₆(s) ⇌ 2 NH₃ + 2 HF + SiF₄, with equilibrium constant K. The solid is pure, the gases are ideal and dissociation is complete.

In the first theorem all three gases come from the salt in the ratio 2 : 2 : 1, and P is the sum of their partial pressures. x is the reciprocal temperature 1/T and Rg the gas constant. Per mole of salt, H0 and S0 are the standard reaction enthalpy and entropy at the reference temperature T0, and C0 is the constant reaction heat capacity, so that ΔH = H0 + C0·(T − T0).

In the second theorem HF is in excess. y is the partial pressure of SiF₄ and b that of HF minus that of NH₃, both in units of the standard pressure, so that K = 4y³(2y + b)².
-/

open Real

namespace AmmoniumFluorosilicateVapourPressureSlopeAnd

/-- The slope of ln P against 1/T is −ΔH/(5R), where ΔH varies linearly with temperature and is taken at the temperature where the slope is read. -/
theorem slope_of_log_vapour_pressure_with_linear_enthalpy (H0 S0 C0 T0 Rg x : ℝ) (hH0 : 0 < H0) (hS0 : 0 < S0) (hC0 : 0 < C0) (hT0 : 0 < T0)
    (hRg : 0 < Rg) (hx : 0 < x) :
    deriv (fun x ↦ log 5 - log 16 / 5 + ((-(H0 + C0 * (1 / x - T0))) * x + S0 + C0 * log (1 / (x * T0))) / Rg / 5) x = (-(H0 + C0 * (1 / x - T0))) / (5 * Rg) := by
  have hder : HasDerivAt (fun x ↦ log 5 - log 16 / 5 + ((-(H0 + C0 * (1 / x - T0))) * x + S0 + C0 * log (1 / (x * T0))) / Rg / 5) _ x :=
    ((((((((((hasDerivAt_const _ 1).fun_div (hasDerivAt_id' _) (by positivity)).sub_const T0).const_mul C0).const_add H0).fun_neg.fun_mul (hasDerivAt_id' _)).add_const S0).fun_add ((((hasDerivAt_const _ 1).fun_div ((hasDerivAt_id' _).mul_const T0) (by positivity)).log (by positivity)).const_mul C0)).div_const Rg).div_const 5).const_add (log 5 - log 16 / 5)
  rw [hder.deriv]
  field_simp
  ring

/-- At a fixed excess b of HF, the derivative of ln K with respect to ln y is 3 + 4y/(2y + b), where y is the partial pressure of SiF₄. -/
theorem log_derivative_of_equilibrium_constant_with_excess_hf (y b : ℝ) (hy : 0 < y) (hb : 0 < b) :
    y * deriv (fun y ↦ log (4 * y ^ 3 * (2 * y + b) ^ 2)) y = 3 + 4 * y / (2 * y + b) := by
  have hder : HasDerivAt (fun y ↦ log (4 * y ^ 3 * (2 * y + b) ^ 2)) _ y :=
    ((((hasDerivAt_id' _).fun_pow 3).const_mul 4).fun_mul ((((hasDerivAt_id' _).const_mul 2).add_const b).fun_pow 2)).log (by positivity)
  rw [hder.deriv]
  field_simp
  ring

end AmmoniumFluorosilicateVapourPressureSlopeAnd
